import Mathlib

/-!
# Charge loss and coupling capacitance of a floating gate

A floating gate couples to a control gate through capacitance cp and to two other electrodes through c1 and c2. The electrode voltages are vc, v1 and v2. The floating gate has net charge qf and potential phif; q0 is the constant part of its charge due to fixed insulator charge and contact potentials. Electron loss raises its charge by x.

A second network joins the two gates directly through capacitance gd and also through an uncharged internal node. Capacitances ga, gb and gc connect this node to the control gate, the floating gate and zero potential. With the floating gate at uu and the control gate at zero, the node is at mid2 and the control gate has charge qcg; cnet is −qcg/uu. With the control gate at vv and the floating gate at zero, the node is at mid1 and the floating gate has charge qfg.
-/

open Real

namespace ChargeLossAndCouplingCapacitanceOf

/-- If the floating-gate charge rises by x and the control-gate voltage is lowered by x/cp, the floating-gate potential is the same as before. -/
theorem control_gate_shift_restores_floating_gate_potential (cp c1 c2 vc v1 v2 qf q0 x phif : ℝ) (hcp : 0 < cp) (hc1 : 0 < c1) (hc2 : 0 < c2)
    (hvc : 0 < vc) (hv1 : 0 < v1) (hv2 : 0 < v2) (hqf : 0 < qf) (hq0 : 0 < q0) (hx : 0 < x)
    (ephif : phif = (qf - q0 + cp * vc + c1 * v1 + c2 * v2) / (cp + c1 + c2)) :
    (qf + x - q0 + cp * (vc - x / cp) + c1 * v1 + c2 * v2) / (cp + c1 + c2) = phif := by
  subst ephif
  field_simp
  ring

/-- The charge induced on the floating gate by control-gate voltage vv, times uu, equals the charge induced on the control gate by floating-gate voltage uu, times vv. -/
theorem induced_gate_charges_are_reciprocal (ga gb gc gd uu vv mid2 qcg mid1 qfg : ℝ) (hga : 0 < ga) (hgb : 0 < gb) (hgc : 0 < gc)
    (hgd : 0 < gd) (huu : 0 < uu) (hvv : 0 < vv) (emid2 : mid2 = gb * uu / (ga + gb + gc))
    (eqcg : qcg = (-gd) * uu - ga * mid2) (emid1 : mid1 = ga * vv / (ga + gb + gc))
    (eqfg : qfg = (-gd) * vv - gb * mid1) :
    qfg * uu = qcg * vv := by
  subst eqfg emid1 eqcg emid2
  ring

/-- The negative of the charge induced on the floating gate, divided by the capacitance cnet found from the control-gate charge, equals the control-gate voltage vv. -/
theorem control_gate_voltage_from_floating_gate_charge (ga gb gc gd uu vv mid2 qcg cnet mid1 qfg : ℝ) (hga : 0 < ga) (hgb : 0 < gb)
    (hgc : 0 < gc) (hgd : 0 < gd) (huu : 0 < uu) (hvv : 0 < vv) (hne : cnet ≠ 0)
    (emid2 : mid2 = gb * uu / (ga + gb + gc)) (eqcg : qcg = (-gd) * uu - ga * mid2)
    (ecnet : cnet = (-qcg) / uu) (emid1 : mid1 = ga * vv / (ga + gb + gc))
    (eqfg : qfg = (-gd) * vv - gb * mid1) :
    (-qfg) / cnet = vv := by
  subst eqfg emid1 ecnet eqcg emid2
  grind

end ChargeLossAndCouplingCapacitanceOf
